import Mathlib

/-!
# Relaxed nuclear gradient in a two-state, state-averaged MCSCF model of twisted ethylene

In a model of twisted, pyramidalised ethylene, x is the increase in one CH₂ group's pyramidalisation angle, and kap is a rotation mixing that carbon's active orbital with a more diffuse one. Configuration coefficients are fixed. Apart from additive constants, the assumed energies of the diradical state 0 and the zwitterionic state 1 are

E₀ = f0·x + k0·kap²/2,
E₁ = f·x + k1·(kap − Del − s·x)²/2.

Here k0 and k1 are curvatures in kap, Del + s·x is the rotation minimising E₁, and f0 and f are the state-specific gradients in x. The averaged energy is (1 − w)·E₀ + w·E₁. The parameters k0, k1, Del, s and the weight w are positive.

Abbreviations, with nonzero denominators: um = (1 − w)/(1 − w + w·k1/k0); ur is the same quantity written with r = k1/k0; Am = k1·Del·s; kstar = (1 − um)·(Del + s·x).
-/

open Real

namespace RelaxedNuclearGradientInATwo

/-- At kap = kstar, for any x, the weighted orbital gradients of the two states cancel: (1 − w)·∂E₀/∂kap = −w·∂E₁/∂kap. The averaged energy is thus stationary in the orbital rotation there. -/
theorem averaged_energy_stationary_in_orbital_rotation (x k0 k1 Del s f f0 w um kstar : ℝ) (hk0 : 0 < k0) (hk1 : 0 < k1) (hDel : 0 < Del)
    (hs : 0 < s) (hw : 0 < w) (hne : 1 - w + w * k1 / k0 ≠ 0)
    (eum : um = (1 - w) / (1 - w + w * k1 / k0)) (ekstar : kstar = (1 - um) * (Del + s * x)) :
    (1 - w) * deriv (fun kap ↦ f0 * x + k0 * kap ^ 2 / 2) kstar = -(w * deriv (fun kap ↦ f * x + k1 * (kap - Del - s * x) ^ 2 / 2) kstar) := by
  subst ekstar eum
  have hder1 : HasDerivAt (fun kap ↦ f0 * x + k0 * kap ^ 2 / 2) _ ((1 - (1 - w) / (1 - w + w * k1 / k0)) * (Del + s * x)) :=
    ((((hasDerivAt_id' _).fun_pow 2).const_mul k0).div_const 2).const_add (f0 * x)
  have hder2 : HasDerivAt (fun kap ↦ f * x + k1 * (kap - Del - s * x) ^ 2 / 2) _ ((1 - (1 - w) / (1 - w + w * k1 / k0)) * (Del + s * x)) :=
    ((((((hasDerivAt_id' _).sub_const Del).sub_const (s * x)).fun_pow 2).const_mul k1).div_const 2).const_add (f * x)
  rw [hder1.deriv, hder2.deriv]
  grind

/-- At x = 0 and the state-averaged rotation kap = (1 − um)·Del, the orbital gradient of state 1 is ∂E₁/∂kap = −k1·um·Del. -/
theorem excited_state_orbital_gradient_at_averaged_orbitals (k0 k1 Del s f w um : ℝ) (hk0 : 0 < k0) (hk1 : 0 < k1) (hDel : 0 < Del) (hs : 0 < s)
    (hw : 0 < w) (hne : 1 - w + w * k1 / k0 ≠ 0) (eum : um = (1 - w) / (1 - w + w * k1 / k0)) :
    deriv (fun kap ↦ f * 0 + k1 * (kap - Del - s * 0) ^ 2 / 2) ((1 - um) * Del) = (-k1) * um * Del := by
  subst eum
  have hder : HasDerivAt (fun kap ↦ f * 0 + k1 * (kap - Del - s * 0) ^ 2 / 2) _ ((1 - (1 - w) / (1 - w + w * k1 / k0)) * Del) :=
    ((((((hasDerivAt_id' _).sub_const Del).sub_const (s * 0)).fun_pow 2).const_mul k1).div_const 2).const_add (f * 0)
  rw [hder.deriv]
  ring

/-- When the orbital rotation follows its state-averaged value (1 − um)·(Del + s·x), the total derivative of E₁ with respect to x at x = 0 is f + Am·um². -/
theorem relaxed_excited_state_nuclear_gradient (k0 k1 Del s f w Am um : ℝ) (hk0 : 0 < k0) (hk1 : 0 < k1) (hDel : 0 < Del) (hs : 0 < s)
    (hw : 0 < w) (hne : 1 - w + w * k1 / k0 ≠ 0) (eAm : Am = k1 * Del * s)
    (eum : um = (1 - w) / (1 - w + w * k1 / k0)) :
    deriv (fun x ↦ f * x + k1 * ((1 - (1 - w) / (1 - w + w * k1 / k0)) * (Del + s * x) - Del - s * x) ^ 2 / 2) 0 = f + Am * um ^ 2 := by
  subst eum eAm
  have hder : HasDerivAt (fun x ↦ f * x + k1 * ((1 - (1 - w) / (1 - w + w * k1 / k0)) * (Del + s * x) - Del - s * x) ^ 2 / 2) _ 0 :=
    ((hasDerivAt_id' _).const_mul f).fun_add (((((((((hasDerivAt_id' _).const_mul s).const_add Del).const_mul (1 - (1 - w) / (1 - w + w * k1 / k0))).sub_const Del).fun_sub ((hasDerivAt_id' _).const_mul s)).fun_pow 2).const_mul k1).div_const 2)
  rw [hder.deriv]
  ring

/-- At fixed weight w, the derivative of ur = (1 − w)/(1 − w + w·r) with respect to the positive curvature ratio r is −ur·(1 − ur)/r. -/
theorem derivative_of_ur_with_respect_to_curvature_ratio (r w ur : ℝ) (hr : 0 < r) (hw : 0 < w) (hne : 1 - w + w * r ≠ 0)
    (eur : ur = (1 - w) / (1 - w + w * r)) :
    deriv (fun r ↦ (1 - w) / (1 - w + w * r)) r = (-ur) * (1 - ur) / r := by
  subst eur
  have hder : HasDerivAt (fun r ↦ (1 - w) / (1 - w + w * r)) _ r :=
    (hasDerivAt_const _ (1 - w)).fun_div (((hasDerivAt_id' _).const_mul w).const_add (1 - w)) hne
  rw [hder.deriv]
  field_simp
  ring

end RelaxedNuclearGradientInATwo
